import Mathlib

/-!
# Subthreshold swing and interface traps in a MOSFET with a band tail

An n-channel silicon MOSFET in weak inversion has a constant density of states in the band and an exponential tail of width W0 below it; kt is the thermal energy. The current is proportional to the sheet density n of channel electrons, and wid is the energy n/(dn/du), with u the Fermi level relative to the band edge at the surface.

Stress adds uniform interface traps and fixed oxide charge. Swings Sb before and Sa after stress are read at the same current, hence at the same surface potential psi and the same wid. pm is psi at midgap, where the traps are neutral in total. Cx is the oxide capacitance per area, ep the silicon permittivity, Na the acceptor density and q the elementary charge. D0 is the initial and D the added trap density per area and energy; Nn is the added net number of positive elementary charges per area, referred to the interface.
-/

open Real

namespace SubthresholdSwingAndInterfaceTrapsIn

/-- If the tail and band electron densities are in the ratio W0·kt/(kt − W0) to kt, their limiting ratio for a Fermi level far below the band edge when kt > W0, then the energy W0·(1 + band/tail) equals kt. -/
theorem energy_scale_eq_thermal_energy_for_limiting_populations (kt W0 : ℝ) (hkt : 0 < kt) (hW0 : 0 < W0) (hne : W0 * kt / (kt - W0) ≠ 0)
    (hne1 : kt - W0 ≠ 0) :
    W0 * (1 + kt / (W0 * kt / (kt - W0))) = kt := by
  field_simp
  ring

/-- With each swing given by ln 10 · wid/q times the derivative of the gate voltage with respect to surface potential, the added interface-trap density D equals Cx·(Sa − Sb)/(q · ln 10 · wid). -/
theorem added_trap_density_from_swing_change (psi pm Cx ep Na q D D0 Nn wid Sa Sb : ℝ) (hpsi : 0 < psi) (hpm : 0 < pm) (hCx : 0 < Cx)
    (hep : 0 < ep) (hNa : 0 < Na) (hq : 0 < q) (hD : 0 < D) (hD0 : 0 < D0) (hNn : 0 < Nn)
    (hwid : 0 < wid) (hne : q * log 10 * wid ≠ 0)
    (eSa : Sa = log 10 * (wid / q) * deriv (fun psi ↦ psi + √(2 * ep * q * Na * psi) / Cx + q ^ 2 * (D0 + D) * (psi - pm) / Cx - q * Nn / Cx) psi)
    (eSb : Sb = log 10 * (wid / q) * deriv (fun psi ↦ psi + √(2 * ep * q * Na * psi) / Cx + q ^ 2 * D0 * (psi - pm) / Cx) psi) :
    Cx * (Sa - Sb) / (q * log 10 * wid) = D := by
  subst eSb eSa
  have hder1 : HasDerivAt (fun psi ↦ psi + √(2 * ep * q * Na * psi) / Cx + q ^ 2 * (D0 + D) * (psi - pm) / Cx - q * Nn / Cx) _ psi :=
    (((hasDerivAt_id' _).fun_add ((((hasDerivAt_id' _).const_mul (2 * ep * q * Na)).sqrt (by positivity)).div_const Cx)).fun_add ((((hasDerivAt_id' _).sub_const pm).const_mul (q ^ 2 * (D0 + D))).div_const Cx)).sub_const (q * Nn / Cx)
  have hder2 : HasDerivAt (fun psi ↦ psi + √(2 * ep * q * Na * psi) / Cx + q ^ 2 * D0 * (psi - pm) / Cx) _ psi :=
    ((hasDerivAt_id' _).fun_add ((((hasDerivAt_id' _).const_mul (2 * ep * q * Na)).sqrt (by positivity)).div_const Cx)).fun_add ((((hasDerivAt_id' _).sub_const pm).const_mul (q ^ 2 * D0)).div_const Cx)
  rw [hder1.deriv, hder2.deriv]
  field_simp
  ring

end SubthresholdSwingAndInterfaceTrapsIn
